import Mathlib

/-!
# Level-two Virasoro null vectors, Kac weights and fusion

A Virasoro primary |h⟩ has weight hh (h) at central charge cc (c). The following conditions are taken as premises. For (L₋₂+aL₋₁²)|h⟩ to be null, annihilation by L₁ fixes the coefficient a, written aS, as −3/(2(2h+1)), and annihilation by L₂ requires 4h+c/2+6ah = 0.

In terms of the parameter mm (m), the central charge is cM = 1−6/(m(m+1)) and the Kac weights are h(r,s) = (((m+1)r−ms)²−1)/(4m(m+1)), with labels rr (r) and ss (s). The Lee–Yang model M(2,5) has m = 2/3.

In the three-point function of two weight-h fields at z and z₁ with a primary of weight h′, the exponent of z−z₁ is xx (x), equal to h′−2h. Setting the null vector to zero gives the fusion condition h−x+ax(x−1) = 0.
-/

open Real

namespace LevelTwoVirasoroNullVectorsKac

/-- For h > 0, c > 0 and a = −3/(2(2h+1)), the expression 4h + c/2 + 6ah of the L₂ condition, multiplied by 2(2h+1), equals 16h² + (2c−10)h + c. -/
theorem level_two_null_condition_as_quadratic (hh cc aS : ℝ) (hhh : 0 < hh) (hcc : 0 < cc) (eaS : aS = (-3) / (2 * (2 * hh + 1))) :
    2 * (2 * hh + 1) * (4 * hh + cc / 2 + 6 * aS * hh) = 16 * hh ^ 2 + (2 * cc - 10) * hh + cc := by
  subst eaS
  field_simp
  ring

/-- For m > 0, the central charge c = 1 − 6/(m(m+1)) satisfies 25 − c = 6(2m+1)²/(m(m+1)). -/
theorem twenty_five_minus_central_charge (mm cM : ℝ) (hmm : 0 < mm) (ecM : cM = 1 - 6 / (mm * (mm + 1))) :
    25 - cM = 6 * (2 * mm + 1) ^ 2 / (mm * (mm + 1)) := by
  subst ecM
  field_simp
  ring

/-- For m > 0, the Kac weight h(2,1) equals (m+3)/(4m). -/
theorem kac_weight_two_one (mm : ℝ) (hmm : 0 < mm) :
    (((mm + 1) * 2 - mm * 1) ^ 2 - 1) / (4 * mm * (mm + 1)) = (mm + 3) / (4 * mm) := by
  field_simp
  ring

/-- For m > 0, the Kac weight h(1,2) equals (m−2)/(4(m+1)). -/
theorem kac_weight_one_two (mm : ℝ) (hmm : 0 < mm) :
    (((mm + 1) * 1 - mm * 2) ^ 2 - 1) / (4 * mm * (mm + 1)) = (mm - 2) / (4 * (mm + 1)) := by
  field_simp
  ring

/-- At the Lee–Yang value m = 2/3, the Kac weight h(r,s) with positive labels r and s equals ((5r−2s)² − 9)/40. -/
theorem kac_weights_at_lee_yang_parameter (rr ss : ℝ) (hrr : 0 < rr) (hss : 0 < ss) :
    (((2 / 3 + 1) * rr - 2 / 3 * ss) ^ 2 - 1) / (4 * (2 / 3) * (2 / 3 + 1)) = ((5 * rr - 2 * ss) ^ 2 - 9) / 40 := by
  ring

/-- For h > 0 and a = −3/(2(2h+1)), the expression h − x + ax(x−1) of the fusion condition, multiplied by −2(2h+1), factorises as (x+2h)(3x−2h−1). -/
theorem fusion_condition_factorises (hh xx aS : ℝ) (hhh : 0 < hh) (eaS : aS = (-3) / (2 * (2 * hh + 1))) :
    (-2) * (2 * hh + 1) * (hh - xx + aS * xx * (xx - 1)) = (xx + 2 * hh) * (3 * xx - 2 * hh - 1) := by
  subst eaS
  field_simp
  ring

/-- For m > 0, the fusion weight h′ = (8h+1)/3, evaluated at h = h(1,2) = (m−2)/(4(m+1)), equals (m−1)/(m+1). -/
theorem fusion_weight_at_kac_weight_one_two (mm : ℝ) (hmm : 0 < mm) :
    (8 * (mm - 2) / (4 * (mm + 1)) + 1) / 3 = (mm - 1) / (mm + 1) := by
  field_simp
  ring

/-- For m > 0, the Kac weight h(1,3) equals (m−1)/(m+1). -/
theorem kac_weight_one_three (mm : ℝ) (hmm : 0 < mm) :
    (((mm + 1) * 1 - mm * 3) ^ 2 - 1) / (4 * mm * (mm + 1)) = (mm - 1) / (mm + 1) := by
  field_simp
  ring

end LevelTwoVirasoroNullVectorsKac
